import Mathlib

/-!
# Minimum-delay width ratio in complementary inverter chains

CMOS inverters in a chain switch on step inputs; delays end at half the supply voltage. The transistors obey the gradual-channel model and share length, oxide capacitance, threshold and capacitances per width. Each stage drives only its own drains and the next gates. For identical stages, the falling and rising delays are taken as τ(1+sr) and τ·mr(1+1/sr), with τ independent of the widths. Their sum is the pair delay τF(sr).

Here sr = Wp/Wn is the p- to n-channel width ratio, mr = μn/μp the electron-to-hole mobility ratio, x the drain-source voltage and Uo the gate overdrive (supply minus threshold). An odd chain has 2·kk+1 stages. For individually sized stages, wa and wb are a stage's n- and p-channel widths, wc is the next stage's total width, and Aa and Bb are the drain and gate capacitances per width.
-/

open Real

namespace MinimumDelayWidthRatioInComplementary

/-- For positive x and Uo with x ≠ 2Uo, the derivative of log(x/(2Uo − x))/Uo with respect to x is 1/(Uo·x − x²/2). This is the reciprocal of the linear-region drain current per unit gain factor. -/
theorem antiderivative_of_reciprocal_linear_region_current (x Uo : ℝ) (hx : 0 < x) (hUo : 0 < Uo) (hne : 2 * Uo - x ≠ 0)
    (hne1 : Uo * x - x ^ 2 / 2 ≠ 0) :
    deriv (fun x ↦ log (x / (2 * Uo - x)) / Uo) x = 1 / (Uo * x - x ^ 2 / 2) := by
  have hder : HasDerivAt (fun x ↦ log (x / (2 * Uo - x)) / Uo) _ x :=
    (((hasDerivAt_id' _).fun_div ((hasDerivAt_id' _).const_sub (2 * Uo)) hne).log (by positivity)).div_const Uo
  rw [hder.deriv]
  field_simp
  ring

/-- In units of τ, the falling delay 1 + sr and the rising delay mr(1 + 1/sr) add up to F(sr) = (1 + sr)(1 + mr/sr). -/
theorem falling_plus_rising_delay_factorizes (sr mr : ℝ) (hsr : 0 < sr) (hmr : 0 < mr) :
    1 + sr + mr * (1 + 1 / sr) = (1 + sr) * (1 + mr / sr) := by
  field_simp
  ring

/-- For positive sr and mr, the pair delay factor F(sr) equals (1 + √mr)² plus the term (sr − √mr)²/sr. -/
theorem pair_delay_eq_minimum_plus_square (sr mr : ℝ) (hsr : 0 < sr) (hmr : 0 < mr) :
    (1 + sr) * (1 + mr / sr) = (1 + √mr) ^ 2 + (sr - √mr) ^ 2 / sr := by
  grind

/-- The derivative of the pair delay factor F with respect to the width ratio sr is 1 − mr/sr². -/
theorem deriv_pair_delay_wrt_width_ratio (sr mr : ℝ) (hsr : 0 < sr) (hmr : 0 < mr) :
    deriv (fun sr ↦ (1 + sr) * (1 + mr / sr)) sr = 1 - mr / sr ^ 2 := by
  have hder : HasDerivAt (fun sr ↦ (1 + sr) * (1 + mr / sr)) _ sr :=
    ((hasDerivAt_id' _).const_add 1).fun_mul (((hasDerivAt_const _ mr).fun_div (hasDerivAt_id' _) (by positivity)).const_add 1)
  rw [hder.deriv]
  field_simp
  ring

/-- The pair delay factor at symmetric drive, sr = mr, divided by the minimum value (1 + √mr)², equals 1 + ((√mr − 1)/(√mr + 1))². -/
theorem symmetric_drive_delay_over_minimum (mr : ℝ) (hmr : 0 < mr) :
    (1 + mr) * (1 + mr / mr) / (1 + √mr) ^ 2 = 1 + ((√mr - 1) / (√mr + 1)) ^ 2 := by
  grind

/-- The width ratios sr and mr/sr give the same pair delay: F(mr/sr) = F(sr). -/
theorem pair_delay_invariant_under_ratio_reflection (sr mr : ℝ) (hsr : 0 < sr) (hmr : 0 < mr) :
    (1 + mr / sr) * (1 + mr / (mr / sr)) = (1 + sr) * (1 + mr / sr) := by
  field_simp

/-- In units of τ, the delay of an odd chain made up of kk pair delays and one rising delay equals kk + (kk + 1)mr + kk·sr + (kk + 1)mr/sr. -/
theorem odd_chain_delay_with_extra_rising_edge (sr mr kk : ℝ) (hsr : 0 < sr) (hmr : 0 < mr) (hkk : 0 < kk) :
    kk * (1 + sr) * (1 + mr / sr) + mr * (1 + 1 / sr) = kk + (kk + 1) * mr + kk * sr + (kk + 1) * mr / sr := by
  field_simp
  ring

/-- In units of τ, the delay of an odd chain made up of kk pair delays and one falling delay has the derivative kk + 1 − kk·mr/sr² with respect to sr. -/
theorem deriv_odd_chain_delay_with_extra_falling_edge (sr mr kk : ℝ) (hsr : 0 < sr) (hmr : 0 < mr) (hkk : 0 < kk) :
    deriv (fun sr ↦ kk * (1 + sr) * (1 + mr / sr) + 1 + sr) sr = kk + 1 - kk * mr / sr ^ 2 := by
  have hder : HasDerivAt (fun sr ↦ kk * (1 + sr) * (1 + mr / sr) + 1 + sr) _ sr :=
    (((((hasDerivAt_id' _).const_add 1).const_mul kk).fun_mul (((hasDerivAt_const _ mr).fun_div (hasDerivAt_id' _) (by positivity)).const_add 1)).add_const 1).fun_add (hasDerivAt_id' _)
  rw [hder.deriv]
  field_simp
  ring

/-- For an individually sized stage, the load Aa(wa + wb) + Bb·wc times 1/wa + mr/wb, a product proportional to its pair delay, equals (Aa + Bb·wc/(wa + wb))·F(wb/wa). The first factor depends on the widths only through the total widths of the two stages, the second only through the stage's width ratio. -/
theorem individually_sized_stage_delay_factorizes (mr Aa Bb wa wb wc : ℝ) (hmr : 0 < mr) (hAa : 0 < Aa) (hBb : 0 < Bb) (hwa : 0 < wa)
    (hwb : 0 < wb) (hwc : 0 < wc) :
    (Aa * (wa + wb) + Bb * wc) * (1 / wa + mr / wb) = (Aa + Bb * wc / (wa + wb)) * ((1 + wb / wa) * (1 + mr / (wb / wa))) := by
  field_simp

end MinimumDelayWidthRatioInComplementary
